import Mathlib

/-!
# Pressure margin and Langmuir depletion of a sub-atmospheric adsorbed-gas source

A cylinder holds GeF₄ on an adsorbent at pressure P₀ and temperature T₀, below the ambient pressure P_atm. Assume equilibrium, an ideal gas, an adsorbed phase of zero volume, fixed loading during heating and a constant isosteric heat q_st. The Clausius–Clapeyron relation then gives the temperature T_* at which the pressure reaches P_atm. The relative margin is (T_* − T₀)/T₀ = 1/(1 + log(1 − d)/en) − 1, where d = 1 − P₀/P_atm is the pressure deficit, en = q_st/(RT₀) is the dimensionless isosteric heat, R is the gas constant and log is the natural logarithm.

For depletion, assume a Langmuir isotherm: at fixed temperature the pressure is proportional to z/(1 − z), where z is the fractional coverage of the adsorbent. In the theorem on halving, z is the coverage of the full source.
-/

open Real

namespace PressureMarginAndLangmuirDepletionOf

/-- At zero pressure deficit, the derivative of the relative temperature margin with respect to the deficit d is 1/en. -/
theorem relative_margin_slope_at_zero_deficit (en : ℝ) (hen : 0 < en) (hne : 1 + log (1 - 0) / en ≠ 0) :
    deriv (fun d ↦ 1 / (1 + log (1 - d) / en) - 1) 0 = 1 / en := by
  have hder : HasDerivAt (fun d ↦ 1 / (1 + log (1 - d) / en) - 1) _ 0 :=
    ((hasDerivAt_const _ 1).fun_div (((((hasDerivAt_id' _).const_sub 1).log (by positivity)).div_const en).const_add 1) (by positivity)).sub_const 1
  rw [hder.deriv]
  simp
  ring

/-- The Langmuir pressure at coverage z, divided by that at coverage z/2 and the same temperature, equals (2 − z)/(1 − z). -/
theorem langmuir_pressure_ratio_on_halving_coverage (z : ℝ) (hz : 0 < z) (hne : z / 2 / (1 - z / 2) ≠ 0) (hne1 : 1 - z ≠ 0)
    (hne2 : 1 - z / 2 ≠ 0) :
    z / (1 - z) / (z / 2 / (1 - z / 2)) = (2 - z) / (1 - z) := by
  field_simp

/-- The coverage z times the derivative of log(z/(1 − z)) with respect to z equals 1/(1 − z). This is the logarithmic sensitivity of the Langmuir pressure to coverage at fixed temperature. -/
theorem langmuir_log_pressure_sensitivity_to_coverage (z : ℝ) (hz : 0 < z) (hne : 1 - z ≠ 0) :
    z * deriv (fun z ↦ log (z / (1 - z))) z = 1 / (1 - z) := by
  have hder : HasDerivAt (fun z ↦ log (z / (1 - z))) _ z :=
    ((hasDerivAt_id' _).fun_div ((hasDerivAt_id' _).const_sub 1) hne).log (by positivity)
  rw [hder.deriv]
  field_simp
  ring

end PressureMarginAndLangmuirDepletionOf
